import Mathlib

/-!
# Stability window of a binary compound from its depth below the tie line

A compound of elements A and B has B fraction x and energy ep per atom. Its neighbours on the lower convex hull, phases 1 and 2, have B fractions x1 < x < x2 and energies e1 and e2 per atom. All compositions are fixed. The tie line joins the two neighbours in the plot of energy per atom against B fraction; tie is its slope, and depth is its height at x minus ep. D = μ_B − μ_A is the chemical potential of B minus that of A. G1 and G2 are the leads of the compound over phases 1 and 2: the energy per atom of forming that phase from reservoirs of A and B, minus the same energy for the compound. The compound is stable for D between the slopes of the lines joining it to phase 1 and to phase 2.
-/

open Real

namespace StabilityWindowOfABinaryCompound

/-- When D equals the slope of the tie line, the lead of the compound over phase 1 equals its depth below the tie line. -/
theorem lead_over_phase1_at_tie_slope_eq_depth (x x1 x2 ep e1 e2 depth tie : ℝ) (hne : x2 - x1 ≠ 0)
    (edepth : depth = ((x2 - x) * e1 + (x - x1) * e2) / (x2 - x1) - ep)
    (etie : tie = (e2 - e1) / (x2 - x1)) :
    e1 - ep + (x - x1) * tie = depth := by
  subst etie edepth
  field_simp
  ring

/-- When D equals the slope of the tie line, the lead of the compound over phase 2 equals its depth below the tie line. -/
theorem lead_over_phase2_at_tie_slope_eq_depth (x x1 x2 ep e1 e2 depth tie : ℝ) (hne : x2 - x1 ≠ 0)
    (edepth : depth = ((x2 - x) * e1 + (x - x1) * e2) / (x2 - x1) - ep)
    (etie : tie = (e2 - e1) / (x2 - x1)) :
    e2 - ep - (x2 - x) * tie = depth := by
  subst etie edepth
  field_simp
  ring

/-- The slope of the tie line plus the depth divided by x2 − x is the slope of the line from the compound to phase 2. -/
theorem tie_slope_add_eq_slope_to_phase2 (x x1 x2 ep e1 e2 depth tie : ℝ) (hne : x2 - x1 ≠ 0) (hne1 : x2 - x ≠ 0)
    (edepth : depth = ((x2 - x) * e1 + (x - x1) * e2) / (x2 - x1) - ep)
    (etie : tie = (e2 - e1) / (x2 - x1)) :
    tie + depth / (x2 - x) = (e2 - ep) / (x2 - x) := by
  subst etie edepth
  field_simp
  ring

/-- The slope of the tie line minus the depth divided by x − x1 is the slope of the line from phase 1 to the compound. -/
theorem tie_slope_sub_eq_slope_from_phase1 (x x1 x2 ep e1 e2 depth tie : ℝ) (hne : x2 - x1 ≠ 0) (hne1 : x - x1 ≠ 0)
    (edepth : depth = ((x2 - x) * e1 + (x - x1) * e2) / (x2 - x1) - ep)
    (etie : tie = (e2 - e1) / (x2 - x1)) :
    tie - depth / (x - x1) = (ep - e1) / (x - x1) := by
  subst etie edepth
  field_simp
  ring

/-- The slope of the line from the compound to phase 2 minus the slope of the line from phase 1 to the compound equals the depth times the sum of the inverse composition distances to the two neighbours. -/
theorem slope_difference_eq_depth_mul_sum_inverse_distances (x x1 x2 ep e1 e2 depth : ℝ) (hne : x2 - x1 ≠ 0) (hne1 : x2 - x ≠ 0) (hne2 : x - x1 ≠ 0)
    (edepth : depth = ((x2 - x) * e1 + (x - x1) * e2) / (x2 - x1) - ep) :
    (e2 - ep) / (x2 - x) - (ep - e1) / (x - x1) = depth * (1 / (x - x1) + 1 / (x2 - x)) := by
  subst edepth
  field_simp
  ring

/-- At every D, the leads over phases 1 and 2, weighted by x2 − x and x − x1, add up to the depth times x2 − x1. -/
theorem weighted_sum_of_leads_eq_depth_mul_distance (x x1 x2 ep e1 e2 D G1 G2 depth : ℝ) (hne : x2 - x1 ≠ 0)
    (eG1 : G1 = e1 - ep + (x - x1) * D) (eG2 : G2 = e2 - ep - (x2 - x) * D)
    (edepth : depth = ((x2 - x) * e1 + (x - x1) * e2) / (x2 - x1) - ep) :
    (x2 - x) * G1 + (x - x1) * G2 = (x2 - x1) * depth := by
  subst edepth eG2 eG1
  field_simp
  ring

end StabilityWindowOfABinaryCompound
